import Mathlib

/-!
# Wert–Zener activation entropy of an interstitial jump and the softening of the modulus

Oxygen jumps between octahedral sites in niobium. The Wert–Zener premise is that the Gibbs energy of migration is proportional to an elastic modulus, taken as linear in temperature: G = G0·(1 − bs·TT/Tm). Here TT is the temperature, Tm the melting temperature, bs the softening coefficient β, and G0 the value of G extrapolated to zero temperature. In terms of the migration enthalpy HH and the activation entropy ss, the softening coefficient is β = Tm·ss/HH.

In the two theorems on the slope of the modulus, G0 instead denotes the modulus at a reference temperature, TT is that reference temperature, xx is the variable temperature, and bb = β/Tm. The modulus is then G0·(1 − bb·xx)/(1 − bb·TT), with 1 − bb·TT ≠ 0. All variables are positive.
-/

open Real

namespace WertZenerActivationEntropyOfAn

/-- For G = G0·(1 − bs·TT/Tm), the migration enthalpy −TT²·d(G/TT)/dTT equals G0 at every temperature. -/
theorem migration_enthalpy_eq_zero_temperature_gibbs_energy (TT Tm G0 bs : ℝ) (hTT : 0 < TT) (hTm : 0 < Tm) (hG0 : 0 < G0) (hbs : 0 < bs) :
    (-TT ^ 2) * deriv (fun TT ↦ G0 * (1 - bs * TT / Tm) / TT) TT = G0 := by
  have hder : HasDerivAt (fun TT ↦ G0 * (1 - bs * TT / Tm) / TT) _ TT :=
    (((((hasDerivAt_id' _).const_mul bs).div_const Tm).const_sub 1).const_mul G0).fun_div (hasDerivAt_id' _) (by positivity)
  rw [hder.deriv]
  field_simp
  ring

/-- For the same G, the activation entropy −dG/dTT equals bs times the migration enthalpy −TT²·d(G/TT)/dTT, divided by the melting temperature Tm. -/
theorem activation_entropy_eq_softening_mul_enthalpy_div_melting_temperature (TT Tm G0 bs : ℝ) (hTT : 0 < TT) (hTm : 0 < Tm) (hG0 : 0 < G0) (hbs : 0 < bs) :
    -deriv (fun TT ↦ G0 * (1 - bs * TT / Tm)) TT = bs * ((-TT ^ 2) * deriv (fun TT ↦ G0 * (1 - bs * TT / Tm) / TT) TT) / Tm := by
  have hder1 : HasDerivAt (fun TT ↦ G0 * (1 - bs * TT / Tm)) _ TT :=
    ((((hasDerivAt_id' _).const_mul bs).div_const Tm).const_sub 1).const_mul G0
  have hder2 : HasDerivAt (fun TT ↦ G0 * (1 - bs * TT / Tm) / TT) _ TT :=
    (((((hasDerivAt_id' _).const_mul bs).div_const Tm).const_sub 1).const_mul G0).fun_div (hasDerivAt_id' _) (by positivity)
  rw [hder1.deriv, hder2.deriv]
  field_simp
  ring

/-- The softening coefficient β = Tm·ss/HH responds equally and oppositely to relative changes of the migration enthalpy and of the activation entropy: HH·∂β/∂HH = −ss·∂β/∂ss. -/
theorem softening_sensitivities_to_enthalpy_and_entropy_are_opposite (HH Tm ss : ℝ) (hHH : 0 < HH) (hTm : 0 < Tm) (hss : 0 < ss) :
    HH * deriv (fun HH ↦ Tm * ss / HH) HH = (-ss) * deriv (fun ss ↦ Tm * ss / HH) ss := by
  have hder1 : HasDerivAt (fun HH ↦ Tm * ss / HH) _ HH :=
    (hasDerivAt_const _ (Tm * ss)).fun_div (hasDerivAt_id' _) (by positivity)
  have hder2 : HasDerivAt (fun ss ↦ Tm * ss / HH) _ ss :=
    ((hasDerivAt_id' _).const_mul Tm).div_const HH
  rw [hder1.deriv, hder2.deriv]
  field_simp
  ring

/-- The linear modulus that takes the value G0 at the reference temperature TT has the slope −bb·G0/(1 − bb·TT) with respect to the temperature xx. -/
theorem modulus_slope_from_reference_value (xx TT G0 bb : ℝ) (hxx : 0 < xx) (hTT : 0 < TT) (hG0 : 0 < G0) (hbb : 0 < bb)
    (hne : 1 - bb * TT ≠ 0) :
    deriv (fun xx ↦ G0 * (1 - bb * xx) / (1 - bb * TT)) xx = (-bb) * G0 / (1 - bb * TT) := by
  have hder : HasDerivAt (fun xx ↦ G0 * (1 - bb * xx) / (1 - bb * TT)) _ xx :=
    ((((hasDerivAt_id' _).const_mul bb).const_sub 1).const_mul G0).div_const (1 - bb * TT)
  rw [hder.deriv]
  ring

/-- At fixed reference modulus G0 and reference temperature TT, the derivative of the modulus slope −bb·G0/(1 − bb·TT) with respect to bb is −G0/(1 − bb·TT)². -/
theorem modulus_slope_sensitivity_to_softening (TT G0 bb : ℝ) (hTT : 0 < TT) (hG0 : 0 < G0) (hbb : 0 < bb) (hne : 1 - bb * TT ≠ 0)
    (hne1 : (1 - bb * TT) ^ 2 ≠ 0) :
    deriv (fun bb ↦ (-bb) * G0 / (1 - bb * TT)) bb = (-G0) / (1 - bb * TT) ^ 2 := by
  have hder : HasDerivAt (fun bb ↦ (-bb) * G0 / (1 - bb * TT)) _ bb :=
    ((hasDerivAt_id' _).fun_neg.mul_const G0).fun_div (((hasDerivAt_id' _).mul_const TT).const_sub 1) hne
  rw [hder.deriv]
  ring

end WertZenerActivationEntropyOfAn
